import Mathlib

/-!
# Temperature drift of the weight of a floating-gate current mirror

Two matched floating-gate transistors, in subthreshold and saturated, share a control gate and form a current mirror. Its weight w is the output current divided by the input current. The premise is ln w = qΔ/(nkT), with Δ the threshold voltage of the input cell minus that of the output cell, n the slope factor, q the elementary charge, k Boltzmann's constant and T the absolute temperature, written t in the theorems.

In the first theorem, n = 1 + a·t and qΔ/k = b + g·t, and lw is ln w at temperature t. In the second, a is n and b is qΔ/k, both constant. In the third, a is the temperature T₁ at which the weight is set and b is the temperature T₂ at which the mirror is then used, with Δ and n unchanged.
-/

open Real

namespace TemperatureDriftOfTheWeightOf

/-- When the threshold difference and the slope factor both vary linearly with temperature, d(ln w)/dT = (q/(nkT))·dΔ/dT − ln w·((1/n)·dn/dT + 1/T). -/
theorem deriv_log_weight_of_linear_threshold_difference_and_slope_factor (t a b g lw : ℝ) (ht : 0 < t) (ha : 0 < a) (hb : 0 < b) (hg : 0 < g)
    (elw : lw = (b + g * t) / ((1 + a * t) * t)) :
    deriv (fun t ↦ (b + g * t) / ((1 + a * t) * t)) t = g / ((1 + a * t) * t) - lw * (a / (1 + a * t) + 1 / t) := by
  subst elw
  have hder : HasDerivAt (fun t ↦ (b + g * t) / ((1 + a * t) * t)) _ t :=
    (((hasDerivAt_id' _).const_mul g).const_add b).fun_div ((((hasDerivAt_id' _).const_mul a).const_add 1).fun_mul (hasDerivAt_id' _)) (by positivity)
  rw [hder.deriv]
  field_simp

/-- At a fixed positive threshold difference and a fixed slope factor, the derivative of ln w with respect to temperature is −(ln w)/T. -/
theorem deriv_log_weight_of_fixed_threshold_difference_and_slope_factor (t a b : ℝ) (ht : 0 < t) (ha : 0 < a) (hb : 0 < b) :
    deriv (fun t ↦ b / (a * t)) t = (-(b / (a * t))) / t := by
  have hder : HasDerivAt (fun t ↦ b / (a * t)) _ t :=
    (hasDerivAt_const _ b).fun_div ((hasDerivAt_id' _).const_mul a) (by positivity)
  rw [hder.deriv]
  field_simp
  ring

/-- The excess of ln w at T₂ over its straight-line extrapolation from T₁, divided by ln w at T₁, is T₁/T₂ − 2 + T₂/T₁. This equals (T₁ − T₂)²/(T₁T₂). -/
theorem log_weight_excess_over_tangent_line (a b : ℝ) (ha : 0 < a) (hb : 0 < b) :
    a / b - 2 + b / a = (a - b) ^ 2 / (a * b) := by
  field_simp
  ring

end TemperatureDriftOfTheWeightOf
